import Mathlib

/-!
# Front arrival time and impurity delay in silicon regrowth

An amorphous silicon layer of thickness D regrows at constant temperature. Its planar crystallization front starts at depth D and moves towards the surface, at depth z = 0. At impurity concentration C the front speed is taken as u/(1 + C/k), where u is the speed in impurity-free silicon and k is the concentration that halves it.

In the first case the impurity is immobile, with C = r·k·exp(−z/lm): lm is the decay length and r is the surface concentration divided by k.

In the second case the impurity fills a box of width w uniformly, with q atoms per unit area. The box drifts towards the surface at speed ud, ahead of the front. The front moves at speed vb inside the box, with vb > ud, and passes through it before the box reaches the surface.
-/

open Real

namespace FrontArrivalTimeAndImpurityDelay

/-- For the exponential impurity profile, the front's arrival time at depth z is (D − z)/u + r·lm·(exp(−z/lm) − exp(−D/lm))/u. Its negative derivative with respect to z is the reciprocal of the front speed at that depth. -/
theorem neg_deriv_arrival_time_eq_inverse_speed (z D lm r u : ℝ) (hz : 0 < z) (hD : 0 < D) (hlm : 0 < lm) (hr : 0 < r) (hu : 0 < u) :
    -deriv (fun z ↦ (D - z) / u + r * lm * (exp ((-z) / lm) - exp ((-D) / lm)) / u) z = (1 + r * exp ((-z) / lm)) / u := by
  have hder : HasDerivAt (fun z ↦ (D - z) / u + r * lm * (exp ((-z) / lm) - exp ((-D) / lm)) / u) _ z :=
    (((hasDerivAt_id' _).const_sub D).div_const u).fun_add (((((hasDerivAt_id' _).fun_neg.div_const lm).exp.sub_const (exp ((-D) / lm))).const_mul (r * lm)).div_const u)
  rw [hder.deriv]
  field_simp
  ring

/-- The time the front spends inside the drifting box, minus the time it would need for the same distance in impurity-free silicon, is q·vb/((vb − ud)·u·k). -/
theorem delay_from_drifting_box (u k q w ud vb : ℝ) (hu : 0 < u) (hk : 0 < k) (hq : 0 < q) (hw : 0 < w) (hud : 0 < ud)
    (hne : vb - ud ≠ 0) (hne1 : (vb - ud) * u ≠ 0) (hne2 : (vb - ud) * u * k ≠ 0)
    (evb : vb = u / (1 + q / (w * k))) :
    w / (vb - ud) - vb * w / ((vb - ud) * u) = q * vb / ((vb - ud) * u * k) := by
  subst evb
  field_simp
  ring

end FrontArrivalTimeAndImpurityDelay
